import Mathlib

/-!
# Atomic layer deposition of Al₂O₃ in a blind cylindrical hole

A precursor gas coats the initially bare wall of a cylindrical hole of depth Ld and diameter dd, closed at one end. Molecules react irreversibly with probability b(1 − θ) per wall impact, where θ is the local coverage and b the sticking probability on the bare wall. The gas profile is quasi-steady, the floor consumes nothing, and transport is free-molecular with diffusivity dd·vb/3, where vb is the mean thermal speed.

The variable y is the local gas density, relative to its constant value at the mouth, integrated over the dimensionless dose bFt/K. Here F is the flux at the mouth, t the time and K the number of molecules taken up per wall area at saturation. The coverage is then θ = 1 − exp(−y). The value of y at the closed end is ye, and v = y − ye.
-/

open Real

namespace AtomicLayerDepositionOfAlO

/-- The bare-wall reaction rate constant, formed from the wall area per volume 4/dd, the sticking probability b and the impact factor vb/4, is multiplied by Ld² and divided by the diffusivity dd·vb/3. The result is 3·b·Ld²/dd². -/
theorem reaction_diffusion_ratio_eq (Ld dd b vb : ℝ) (hLd : 0 < Ld) (hdd : 0 < dd) (hb : 0 < b) (hvb : 0 < vb) :
    Ld ^ 2 * (4 / dd) * b * (vb / 4) / (dd * vb / 3) = 3 * b * Ld ^ 2 / dd ^ 2 := by
  field_simp

/-- At fixed ye, the derivative of y + exp(−y) − ye − exp(−ye) with respect to y is the local coverage 1 − exp(−y). -/
theorem deriv_coverage_antiderivative (y ye : ℝ) (hy : 0 < y) (hye : 0 < ye) :
    deriv (fun y ↦ y + exp (-y) - ye - exp (-ye)) y = 1 - exp (-y) := by
  have hder : HasDerivAt (fun y ↦ y + exp (-y) - ye - exp (-ye)) _ y :=
    (((hasDerivAt_id' _).fun_add (hasDerivAt_id' _).fun_neg.exp).sub_const ye).sub_const (exp (-ye))
  rw [hder.deriv]
  ring

/-- With y = ye + v, the expression y + exp(−y) − ye − exp(−ye) equals v − ε(1 − exp(−v)), where ε = exp(−ye) is the uncovered fraction at the closed end. -/
theorem coverage_antiderivative_eq_from_closed_end (v ye : ℝ) (hv : 0 < v) (hye : 0 < ye) :
    v + exp (-(ye + v)) - exp (-ye) = v - exp (-ye) * (1 - exp (-v)) := by
  simp only [Real.exp_add, Real.exp_sub, Real.exp_neg]
  field_simp
  ring

end AtomicLayerDepositionOfAlO
